import Mathlib

/-!
# Spin diffusion in a Fermi liquid: two algebraic steps in the series for the relaxation time

In an isotropic, unpolarised Fermi liquid with only binary collisions, the longitudinal spin diffusion coefficient is proportional to a relaxation time τ_D. The collision operator is (π²+x²)(1−λM)/(2τ₀), where x = (ε−μ)/(k_BT) is the reduced quasiparticle energy and τ₀ a collision time. The constant λ, written lm, is fixed by angular averages of the scattering rate. The integral operator M has eigenvalues κ_ν = 2/(ν(ν+1)) and orthogonal polynomial eigenfunctions R_ν, normalised by R_ν(iπ) = 1.

The following are taken as given. The recurrence is xR_ν = iπ[α_νR_{ν+1} + (1−α_ν)R_{ν−1}], with α_ν = ν(ν+2)/(2ν+1). The squared norms h_ν, taken without complex conjugation, obey h_{ν+1}/h_ν = (1−α_{ν+1})/α_ν. The time τ_D is 2τ₀/π² times the sum over odd ν of (2ν+1)κ_ν²/[4(1−λκ_ν)].

The index ν = 1, 2, 3, … is written nu and treated as a positive real number.
-/

open Real

namespace SpinDiffusionInAFermiLiquid

/-- For ν > 0 and recurrence coefficients α_ν = ν(ν+2)/(2ν+1), the quotient (1−α_{ν+1})/α_ν, which gives the ratio h_{ν+1}/h_ν of successive squared norms, equals −(2ν+1)/(2ν+3). -/
theorem norm_ratio_from_recurrence_coefficients (nu : ℝ) (hnu : 0 < nu) :
    (1 - (nu + 1) * (nu + 3) / (2 * nu + 3)) / (nu * (nu + 2) / (2 * nu + 1)) = (-(2 * nu + 1)) / (2 * nu + 3) := by
  field_simp
  ring

/-- For λ > 0, ν > 0 and nonzero denominators, the term (2ν+1)κ_ν²/[4(1−λκ_ν)] of the series for τ_D, with κ_ν = 2/(ν(ν+1)), equals (2ν+1)/(ν(ν+1)[ν(ν+1)−2λ]). -/
theorem relaxation_time_series_term_explicit_form (lm nu : ℝ) (hlm : 0 < lm) (hnu : 0 < nu) (hne : 4 * (1 - lm * 2 / (nu * (nu + 1))) ≠ 0)
    (hne1 : nu * (nu + 1) * (nu * (nu + 1) - 2 * lm) ≠ 0) :
    (2 * nu + 1) * (2 / (nu * (nu + 1))) ^ 2 / (4 * (1 - lm * 2 / (nu * (nu + 1)))) = (2 * nu + 1) / (nu * (nu + 1) * (nu * (nu + 1) - 2 * lm)) := by
  field_simp
  ring

end SpinDiffusionInAFermiLiquid
